import Mathlib

/-!
# Ripple and timing of a charge pump regulated by clock gating

A charge pump feeds a capacitance C and a load drawing the constant current q. A comparator with hysteresis w stops the pump at an upper voltage threshold and restarts it at a lower one. The pump current follows each decision after a delay: s for stopping and u for starting, or s for both where u does not appear. The running pump delivers the constant current P, so the capacitor receives d = P − q; the stopped pump delivers none. vmax and vmin are the extremes of the output voltage, measured from the lower threshold. T1 and T0 are the running and stopped times per period.

In the last theorem the pump has an output resistance r, and its current falls linearly with the output voltage. There d is the pump current at the upper threshold minus the load current, y the output voltage above that threshold, and t the time since crossing it with the pump still running.
-/

open Real

namespace RippleAndTimingOfACharge

/-- With equal delays for stopping and starting, the peak-to-peak ripple is the hysteresis plus the pump current times the delay divided by the capacitance. -/
theorem ripple_eq_hysteresis_add_pump_current_mul_delay_div_capacitance (q d C w s P vmax vmin : ℝ) (hq : 0 < q) (hd : 0 < d) (hC : 0 < C) (hw : 0 < w)
    (hs : 0 < s) (eP : P = q + d) (evmax : vmax = w + d * s / C)
    (evmin : vmin = (-q) * s / C) :
    vmax - vmin = w + P * s / C := by
  subst evmin evmax eP
  ring

/-- The fraction of each period during which the pump runs equals the load current divided by the pump current. -/
theorem running_fraction_eq_load_current_div_pump_current (q d C w s P vmax vmin T0 T1 : ℝ) (hq : 0 < q) (hd : 0 < d) (hC : 0 < C) (hw : 0 < w)
    (hs : 0 < s) (hne : T1 + T0 ≠ 0) (eP : P = q + d) (evmax : vmax = w + d * s / C)
    (evmin : vmin = (-q) * s / C) (eT0 : T0 = C * (vmax - vmin) / q)
    (eT1 : T1 = C * (vmax - vmin) / d) :
    T1 / (T1 + T0) = q / P := by
  subst eT1 eT0 evmin evmax eP
  grind

/-- The running time and the stopped time add up to the period P·(C·w + P·s)/(q·d). -/
theorem burst_period_eq (q d C w s P vmax vmin T0 T1 : ℝ) (hq : 0 < q) (hd : 0 < d) (hC : 0 < C) (hw : 0 < w)
    (hs : 0 < s) (eP : P = q + d) (evmax : vmax = w + d * s / C)
    (evmin : vmin = (-q) * s / C) (eT0 : T0 = C * (vmax - vmin) / q)
    (eT1 : T1 = C * (vmax - vmin) / d) :
    T1 + T0 = P * (C * w + P * s) / (q * d) := by
  subst eT1 eT0 evmin evmax eP
  field_simp
  ring

/-- For a stopping delay s and a starting delay u, the sum of hysteresis, overshoot and undershoot equals w + (P·s + q·(u − s))/C. -/
theorem ripple_with_unequal_delays (q d C w s u P : ℝ) (hq : 0 < q) (hd : 0 < d) (hC : 0 < C) (hw : 0 < w) (hs : 0 < s)
    (hu : 0 < u) (eP : P = q + d) :
    w + d * s / C + q * u / C = w + (P * s + q * (u - s)) / C := by
  subst eP
  ring

/-- The exponential overshoot y = d·r·(1 − exp(−t/(r·C))) satisfies the current balance at the output node: C times its time derivative equals d − y/r. -/
theorem overshoot_with_output_resistance_satisfies_node_equation (d C t r y : ℝ) (hd : 0 < d) (hC : 0 < C) (ht : 0 < t) (hr : 0 < r)
    (ey : y = d * r * (1 - exp ((-t) / (r * C)))) :
    C * deriv (fun t ↦ d * r * (1 - exp ((-t) / (r * C)))) t = d - y / r := by
  subst ey
  have hder : HasDerivAt (fun t ↦ d * r * (1 - exp ((-t) / (r * C)))) _ t :=
    (((hasDerivAt_id' _).fun_neg.div_const (r * C)).exp.const_sub 1).const_mul (d * r)
  rw [hder.deriv]
  field_simp
  ring

end RippleAndTimingOfACharge
